import Mathlib

/-!
# Refrigeration power with finite thermal resistances

A refrigerator in a steady state removes the heat flow q from a chip at absolute temperature Tj and rejects heat to ambient air at absolute temperature Ta. Heat enters the refrigerator through one constant thermal resistance and leaves it through another, R2; r is the sum of the two. The conductances G1 on the chip side and G2 on the ambient side are the reciprocals of these resistances. The entropy flow leaving the refrigerator at its hot terminal is s, and the rejected heat flow is Ta·s/(1 − R2·s). A refrigerator that is reversible between its own terminals needs the power q·(Ta/(Tj − q·r) − 1), the least possible for given resistances when q·r < Tj.
-/

open Real

namespace RefrigerationPowerWithFiniteThermalResistances

/-- The derivative of the rejected heat flow Ta·s/(1 − R2·s) with respect to the entropy flow s is Ta/(1 − R2·s)². -/
theorem deriv_rejected_heat_wrt_entropy_flow (R2 Ta s : ℝ) (hR2 : 0 < R2) (hTa : 0 < Ta) (hs : 0 < s) (hne : 1 - R2 * s ≠ 0)
    (hne1 : (1 - R2 * s) ^ 2 ≠ 0) :
    deriv (fun s ↦ Ta * s / (1 - R2 * s)) s = Ta / (1 - R2 * s) ^ 2 := by
  have hder : HasDerivAt (fun s ↦ Ta * s / (1 - R2 * s)) _ s :=
    ((hasDerivAt_id' _).const_mul Ta).fun_div (((hasDerivAt_id' _).const_mul R2).const_sub 1) hne
  rw [hder.deriv]
  ring

/-- The power of the reversible refrigerator equals the Carnot power between chip and ambient, q·(Ta/Tj − 1), plus the additional power q²·Ta·r/(Tj·(Tj − q·r)) due to the thermal resistances. -/
theorem reversible_power_eq_carnot_power_add_resistance_term (q Tj Ta r : ℝ) (hq : 0 < q) (hTj : 0 < Tj) (hTa : 0 < Ta) (hr : 0 < r)
    (hne : Tj - q * r ≠ 0) (hne1 : Tj * (Tj - q * r) ≠ 0) :
    q * (Ta / (Tj - q * r) - 1) = q * (Ta / Tj - 1) + q ^ 2 * Ta * r / (Tj * (Tj - q * r)) := by
  field_simp
  ring

/-- The derivative of the reversible refrigerator's power with respect to the summed thermal resistance r, at fixed heat flow and fixed chip and ambient temperatures, is q²·Ta/(Tj − q·r)². -/
theorem deriv_reversible_power_wrt_total_resistance (q Tj Ta r : ℝ) (hq : 0 < q) (hTj : 0 < Tj) (hTa : 0 < Ta) (hr : 0 < r)
    (hne : Tj - q * r ≠ 0) (hne1 : (Tj - q * r) ^ 2 ≠ 0) :
    deriv (fun r ↦ q * (Ta / (Tj - q * r) - 1)) r = q ^ 2 * Ta / (Tj - q * r) ^ 2 := by
  have hder : HasDerivAt (fun r ↦ q * (Ta / (Tj - q * r) - 1)) _ r :=
    (((hasDerivAt_const _ Ta).fun_div (((hasDerivAt_id' _).const_mul q).const_sub Tj) hne).sub_const 1).const_mul q
  rw [hder.deriv]
  ring

/-- The sum of the two thermal resistances equals 4/(G1 + G2), its value for an equal division of the total conductance, plus the term (G1 − G2)²/(G1·G2·(G1 + G2)). -/
theorem total_resistance_eq_equal_division_value_add_imbalance_term (G1 G2 : ℝ) (hG1 : 0 < G1) (hG2 : 0 < G2) :
    1 / G1 + 1 / G2 = 4 / (G1 + G2) + (G1 - G2) ^ 2 / (G1 * G2 * (G1 + G2)) := by
  field_simp
  ring

end RefrigerationPowerWithFiniteThermalResistances
